import Mathlib

/-!
# Sensitivity of the correlation gain and the antibonding occupation in a two-electron bond

A two-electron bond such as H₂ is described in a minimal basis, with bonding orbital g and antibonding orbital u, by Ψ = cos θ |g ḡ| − sin θ |u ū|, where a bar denotes spin down. Ds is the half-gap Δ, half the energy of |u ū| minus that of |g ḡ|, so Δ = (E_uu − E_gg)/2. Ks is the coupling K = (gu|gu). Both are taken to be positive, and Ws is √(Δ² + K²). Minimising the energy over θ gives c = cos 2θ = Ds/Ws. The correlation gain, the energy lowering from the restricted Hartree–Fock value E_gg, is then ε = Ws − Ds, and the occupation of u is n_u = 1 − Ds/Ws. These expressions are taken as premises, with ε and n_u nonzero. The sensitivity of a quantity Q to p is the logarithmic derivative (p/Q) ∂Q/∂p.
-/

open Real

namespace SensitivityOfTheCorrelationGainAnd

/-- At fixed coupling K, the sensitivity of the correlation gain ε = √(Δ² + K²) − Δ to the half-gap is (Δ/ε) ∂ε/∂Δ = −c, where c = Δ/√(Δ² + K²). -/
theorem correlation_gain_sensitivity_to_half_gap (Ds Ks Ws : ℝ) (hDs : 0 < Ds) (hKs : 0 < Ks) (hne : Ws - Ds ≠ 0)
    (eWs : Ws = √(Ds ^ 2 + Ks ^ 2)) :
    Ds * deriv (fun Ds ↦ √(Ds ^ 2 + Ks ^ 2) - Ds) Ds / (Ws - Ds) = (-Ds) / Ws := by
  subst eWs
  have hder : HasDerivAt (fun Ds ↦ √(Ds ^ 2 + Ks ^ 2) - Ds) _ Ds :=
    ((((hasDerivAt_id' _).fun_pow 2).add_const (Ks ^ 2)).sqrt (by positivity)).fun_sub (hasDerivAt_id' _)
  rw [hder.deriv]
  field_simp
  ring

/-- At fixed half-gap Δ, the sensitivity of the antibonding occupation n_u = 1 − c to the coupling is (K/n_u) ∂n_u/∂K = c(1 + c), where c = Δ/√(Δ² + K²). -/
theorem antibonding_occupation_sensitivity_to_coupling (Ds Ks Ws : ℝ) (hDs : 0 < Ds) (hKs : 0 < Ks) (hne : 1 - Ds / Ws ≠ 0)
    (eWs : Ws = √(Ds ^ 2 + Ks ^ 2)) :
    Ks * deriv (fun Ks ↦ 1 - Ds / √(Ds ^ 2 + Ks ^ 2)) Ks / (1 - Ds / Ws) = Ds / Ws * (1 + Ds / Ws) := by
  subst eWs
  have hder : HasDerivAt (fun Ks ↦ 1 - Ds / √(Ds ^ 2 + Ks ^ 2)) _ Ks :=
    ((hasDerivAt_const _ Ds).fun_div ((((hasDerivAt_id' _).fun_pow 2).const_add (Ds ^ 2)).sqrt (by positivity)) (by positivity)).const_sub 1
  rw [hder.deriv]
  grind

end SensitivityOfTheCorrelationGainAnd
